import Mathlib

/-!
# Potential of a well strip between two taps after an ion strike

An ion strike injects a constant current Js at position x0 into a silicon well strip of length Ls. The strip is a uniform one-dimensional ohmic conductor without leakage, with resistance per length Rs and capacitance per length Cs. Ideal taps hold the potential at zero at x = 0 and x = Ls, where x is the position along the strip. The potential counts positive when it forward-biases the source junctions.

The steady potential is Js·Rs·x·(Ls − x0)/Ls left of the strike and Js·Rs·x0·(Ls − x)/Ls right of it.

Starting from zero at time t = 0, the potential during the pulse is a sum of modes a(t)·sin(nπ·x0/Ls)·sin(nπ·x/Ls), with a(t) = 2·Js·Rs·Ls/(πn)²·(1 − exp(−n²t/τ)) and τ = Rs·Cs·Ls²/π². The mode number n is taken as any positive real. Derivatives are with respect to x in the first theorem and t in the second.
-/

open Real

namespace PotentialOfAWellStripBetween

/-- The slope of the linear piece of the steady potential right of the strike, minus the slope of the piece left of it, equals −Rs·Js. -/
theorem steady_potential_slope_drops_by_resistance_per_length_times_current (x x0 Ls Rs Js : ℝ) (hx : 0 < x) (hx0 : 0 < x0) (hLs : 0 < Ls) (hRs : 0 < Rs)
    (hJs : 0 < Js) :
    deriv (fun x ↦ Js * Rs * x0 * (Ls - x) / Ls) x - deriv (fun x ↦ Js * Rs * x * (Ls - x0) / Ls) x = (-Rs) * Js := by
  have hder1 : HasDerivAt (fun x ↦ Js * Rs * x0 * (Ls - x) / Ls) _ x :=
    (((hasDerivAt_id' _).const_sub Ls).const_mul (Js * Rs * x0)).div_const Ls
  have hder2 : HasDerivAt (fun x ↦ Js * Rs * x * (Ls - x0) / Ls) _ x :=
    (((hasDerivAt_id' _).const_mul (Js * Rs)).mul_const (Ls - x0)).div_const Ls
  rw [hder1.deriv, hder2.deriv]
  field_simp
  ring

/-- For t > 0 the mode amplitude a(t) satisfies da/dt + (n²/τ)·a = 2·Js/(Cs·Ls). The relaxation term (n²/τ)·a is written out as 2·Js/(Cs·Ls)·(1 − exp(−n²t/τ)). -/
theorem mode_amplitude_satisfies_charging_equation (Ls Rs Cs Js t n : ℝ) (hLs : 0 < Ls) (hRs : 0 < Rs) (hCs : 0 < Cs) (hJs : 0 < Js)
    (ht : 0 < t) (hn : 0 < n) :
    deriv (fun t ↦ 2 * Js * Rs * Ls / (π * n) ^ 2 * (1 - exp ((-(n * π) ^ 2) * t / (Rs * Cs * Ls ^ 2)))) t + 2 * Js / (Cs * Ls) * (1 - exp ((-(n * π) ^ 2) * t / (Rs * Cs * Ls ^ 2))) = 2 * Js / (Cs * Ls) := by
  have hder : HasDerivAt (fun t ↦ 2 * Js * Rs * Ls / (π * n) ^ 2 * (1 - exp ((-(n * π) ^ 2) * t / (Rs * Cs * Ls ^ 2)))) _ t :=
    ((((hasDerivAt_id' _).const_mul (-(n * π) ^ 2)).div_const (Rs * Cs * Ls ^ 2)).exp.const_sub 1).const_mul (2 * Js * Rs * Ls / (π * n) ^ 2)
  rw [hder.deriv]
  field_simp
  ring

end PotentialOfAWellStripBetween
